import Mathlib

/-!
# Elastic constants of a cubic crystal from two biaxial moduli and a normal strain

A cubic crystal responds linearly and elastically. Wafers with (001) and (111) surfaces are strained equally in all in-plane directions, and the plane parallel to the surface carries no normal or shear stress. The biaxial moduli ma for (001) and mb for (111) are the in-plane stress divided by the in-plane strain. The ratio rr is minus the normal strain divided by the in-plane strain of the (001) wafer.

The elastic constants c₁₁, c₁₂ and c₄₄, in Voigt notation for the cubic axes with engineering shear strains, are called f11, f12 and f44. They are calculated from these data as f11 = 2·ma/((2 − rr)(1 + rr)), f12 = rr·ma/((2 − rr)(1 + rr)) and f44 = 1/(6/mb − 2(2 − rr)/ma).
-/

open Real

namespace ElasticConstantsOfACubicCrystal

/-- The constants c₁₁ and c₁₂ calculated from the (001) modulus and the strain ratio give back that modulus when inserted into c₁₁ + c₁₂ − 2c₁₂²/c₁₁. -/
theorem inferred_constants_reproduce_biaxial_modulus_001 (ma rr f11 f12 : ℝ) (hma : 0 < ma) (hrr : 0 < rr) (hne : (2 - rr) * (1 + rr) ≠ 0)
    (hne1 : f11 ≠ 0) (ef11 : f11 = 2 * ma / ((2 - rr) * (1 + rr)))
    (ef12 : f12 = rr * ma / ((2 - rr) * (1 + rr))) :
    f11 + f12 - 2 * f12 ^ 2 / f11 = ma := by
  subst ef12 ef11
  grind

/-- The three calculated elastic constants satisfy the relation for the (111) wafer: 4/(c₁₁ + 2c₁₂) + 1/c₄₄ equals 6 divided by the (111) biaxial modulus. -/
theorem inferred_constants_satisfy_biaxial_relation_111 (ma mb rr f11 f12 f44 : ℝ) (hma : 0 < ma) (hmb : 0 < mb) (hrr : 0 < rr)
    (hne : (2 - rr) * (1 + rr) ≠ 0) (hne1 : 6 / mb - 2 * (2 - rr) / ma ≠ 0)
    (hne2 : f11 + 2 * f12 ≠ 0) (hne3 : f44 ≠ 0) (ef11 : f11 = 2 * ma / ((2 - rr) * (1 + rr)))
    (ef12 : f12 = rr * ma / ((2 - rr) * (1 + rr)))
    (ef44 : f44 = 1 / (6 / mb - 2 * (2 - rr) / ma)) :
    4 / (f11 + 2 * f12) + 1 / f44 = 6 / mb := by
  subst ef44 ef12 ef11
  field_simp
  ring

/-- The difference c₁₁ − c₁₂ of the calculated constants equals the (001) biaxial modulus divided by one plus the strain ratio. -/
theorem c11_sub_c12_eq_modulus_001_div_one_add_strain_ratio (ma rr f11 f12 : ℝ) (hma : 0 < ma) (hrr : 0 < rr) (hne : (2 - rr) * (1 + rr) ≠ 0)
    (ef11 : f11 = 2 * ma / ((2 - rr) * (1 + rr)))
    (ef12 : f12 = rr * ma / ((2 - rr) * (1 + rr))) :
    f11 - f12 = ma / (1 + rr) := by
  subst ef12 ef11
  grind

/-- The derivative of c₁₁ with respect to the strain ratio rr at fixed (001) modulus, divided by c₁₁, is (2rr − 1)/((2 − rr)(1 + rr)). -/
theorem relative_sensitivity_of_c11_to_strain_ratio (ma rr f11 : ℝ) (hma : 0 < ma) (hrr : 0 < rr) (hne : (2 - rr) * (1 + rr) ≠ 0)
    (hne1 : f11 ≠ 0) (ef11 : f11 = 2 * ma / ((2 - rr) * (1 + rr))) :
    deriv (fun rr ↦ 2 * ma / ((2 - rr) * (1 + rr))) rr / f11 = (2 * rr - 1) / ((2 - rr) * (1 + rr)) := by
  subst ef11
  have hder : HasDerivAt (fun rr ↦ 2 * ma / ((2 - rr) * (1 + rr))) _ rr :=
    (hasDerivAt_const _ (2 * ma)).fun_div (((hasDerivAt_id' _).const_sub 2).fun_mul ((hasDerivAt_id' _).const_add 1)) hne
  rw [hder.deriv]
  field_simp
  ring

/-- The derivative of c₁₂ with respect to the strain ratio rr at fixed (001) modulus, divided by c₁₂, is (2 + rr²)/(rr(2 − rr)(1 + rr)). -/
theorem relative_sensitivity_of_c12_to_strain_ratio (ma rr f12 : ℝ) (hma : 0 < ma) (hrr : 0 < rr) (hne : (2 - rr) * (1 + rr) ≠ 0)
    (hne1 : f12 ≠ 0) (hne2 : rr * (2 - rr) * (1 + rr) ≠ 0)
    (ef12 : f12 = rr * ma / ((2 - rr) * (1 + rr))) :
    deriv (fun rr ↦ rr * ma / ((2 - rr) * (1 + rr))) rr / f12 = (2 + rr ^ 2) / (rr * (2 - rr) * (1 + rr)) := by
  subst ef12
  have hder : HasDerivAt (fun rr ↦ rr * ma / ((2 - rr) * (1 + rr))) _ rr :=
    ((hasDerivAt_id' _).mul_const ma).fun_div (((hasDerivAt_id' _).const_sub 2).fun_mul ((hasDerivAt_id' _).const_add 1)) hne
  rw [hder.deriv]
  field_simp
  ring

/-- The derivative of c₄₄ with respect to the (001) modulus ma, at fixed (111) modulus and strain ratio, is −2(2 − rr)c₄₄²/ma². -/
theorem deriv_c44_wrt_biaxial_modulus_001 (ma mb rr f44 : ℝ) (hma : 0 < ma) (hmb : 0 < mb) (hrr : 0 < rr)
    (hne : 6 / mb - 2 * (2 - rr) / ma ≠ 0) (ef44 : f44 = 1 / (6 / mb - 2 * (2 - rr) / ma)) :
    deriv (fun ma ↦ 1 / (6 / mb - 2 * (2 - rr) / ma)) ma = (-2) * (2 - rr) * f44 ^ 2 / ma ^ 2 := by
  subst ef44
  have hder : HasDerivAt (fun ma ↦ 1 / (6 / mb - 2 * (2 - rr) / ma)) _ ma :=
    (hasDerivAt_const _ 1).fun_div (((hasDerivAt_const _ (2 * (2 - rr))).fun_div (hasDerivAt_id' _) (by positivity)).const_sub (6 / mb)) hne
  rw [hder.deriv]
  field_simp
  ring

/-- The derivative of c₄₄ with respect to the strain ratio, at fixed biaxial moduli, is −2c₄₄² divided by the (001) modulus. -/
theorem deriv_c44_wrt_strain_ratio (ma mb rr f44 : ℝ) (hma : 0 < ma) (hmb : 0 < mb) (hrr : 0 < rr)
    (hne : 6 / mb - 2 * (2 - rr) / ma ≠ 0) (ef44 : f44 = 1 / (6 / mb - 2 * (2 - rr) / ma)) :
    deriv (fun rr ↦ 1 / (6 / mb - 2 * (2 - rr) / ma)) rr = (-2) * f44 ^ 2 / ma := by
  subst ef44
  have hder : HasDerivAt (fun rr ↦ 1 / (6 / mb - 2 * (2 - rr) / ma)) _ rr :=
    (hasDerivAt_const _ 1).fun_div (((((hasDerivAt_id' _).const_sub 2).const_mul 2).div_const ma).const_sub (6 / mb)) hne
  rw [hder.deriv]
  field_simp
  ring

end ElasticConstantsOfACubicCrystal
